import Mathlib

/-!
# Stress relaxation in a strained silicon strip between two cuts

A silicon strip of thickness hs and axial Young's modulus Es carries a uniform tensile stress ss. It lies on an oxide of thickness ts and shear modulus Gs over a rigid substrate. Two traction-free cuts isolate a segment of length Ls; x is the axial position measured from its centre. Both materials are linearly elastic, the strip is in uniaxial stress, each oxide slice deforms independently in simple shear, and neither interface slips.

With u the axial displacement caused by cutting, the stress is σ = ss + Es·du/dx, the oxide shear stress is τ = (Gs/ts)·u, and equilibrium requires hs·dσ/dx = τ. The relaxation length is ks = √(Es·hs·ts/Gs); where ks appears as a variable, it is any positive length. The theorems concern the profiles

u(x) = −(ss·ks/Es)·sinh(x/ks)/cosh(Ls/(2·ks)),
σ(x) = ss·[1 − cosh(x/ks)/cosh(Ls/(2·ks))].

All parameters, and x, are taken positive.
-/

open Real

namespace StressRelaxationInAStrainedSilicon

/-- At the cut x = Ls/2, the stress change Es·du/dx of the displacement profile equals −ss, so the cut face is free of traction. -/
theorem displacement_cancels_initial_stress_at_cut (Ls ks Es ss : ℝ) (hLs : 0 < Ls) (hks : 0 < ks) (hEs : 0 < Es) (hss : 0 < ss) :
    Es * deriv (fun x ↦ (-ss) * ks / Es * sinh (x / ks) / cosh (Ls / (2 * ks))) (Ls / 2) = -ss := by
  have hder : HasDerivAt (fun x ↦ (-ss) * ks / Es * sinh (x / ks) / cosh (Ls / (2 * ks))) _ (Ls / 2) :=
    (((hasDerivAt_id' _).div_const ks).sinh.const_mul ((-ss) * ks / Es)).div_const (cosh (Ls / (2 * ks)))
  rw [hder.deriv]
  field_simp

/-- For x > 0, the initial stress ss plus the stress change Es·du/dx of the displacement profile equals the stress profile ss·[1 − cosh(x/ks)/cosh(Ls/(2·ks))]. -/
theorem stress_profile_from_displacement (x Ls ks Es ss : ℝ) (hx : 0 < x) (hLs : 0 < Ls) (hks : 0 < ks) (hEs : 0 < Es)
    (hss : 0 < ss) :
    ss + Es * deriv (fun x ↦ (-ss) * ks / Es * sinh (x / ks) / cosh (Ls / (2 * ks))) x = ss * (1 - cosh (x / ks) / cosh (Ls / (2 * ks))) := by
  have hder : HasDerivAt (fun x ↦ (-ss) * ks / Es * sinh (x / ks) / cosh (Ls / (2 * ks))) _ x :=
    (((hasDerivAt_id' _).div_const ks).sinh.const_mul ((-ss) * ks / Es)).div_const (cosh (Ls / (2 * ks)))
  rw [hder.deriv]
  field_simp
  ring

/-- With the relaxation length √(Es·hs·ts/Gs), the stress and displacement profiles satisfy the force balance hs·dσ/dx = (Gs/ts)·u for x > 0. -/
theorem profiles_satisfy_slice_force_balance (x Ls Es hs ts Gs ss : ℝ) (hx : 0 < x) (hLs : 0 < Ls) (hEs : 0 < Es) (hhs : 0 < hs)
    (hts : 0 < ts) (hGs : 0 < Gs) (hss : 0 < ss) :
    hs * deriv (fun x ↦ ss * (1 - cosh (x / √(Es * hs * ts / Gs)) / cosh (Ls / (2 * √(Es * hs * ts / Gs))))) x = Gs / ts * ((-ss) * √(Es * hs * ts / Gs) / Es * sinh (x / √(Es * hs * ts / Gs)) / cosh (Ls / (2 * √(Es * hs * ts / Gs)))) := by
  have hder : HasDerivAt (fun x ↦ ss * (1 - cosh (x / √(Es * hs * ts / Gs)) / cosh (Ls / (2 * √(Es * hs * ts / Gs))))) _ x :=
    ((((hasDerivAt_id' _).div_const (√(Es * hs * ts / Gs))).cosh.div_const (cosh (Ls / (2 * √(Es * hs * ts / Gs))))).const_sub 1).const_mul ss
  rw [hder.deriv]
  grind

/-- For x > 0, the strip thickness times the gradient of the stress profile, which in equilibrium is the oxide shear stress, equals −ss·(hs/ks)·sinh(x/ks)/cosh(Ls/(2·ks)). -/
theorem oxide_shear_stress_from_stress_gradient (x Ls ks hs ss : ℝ) (hx : 0 < x) (hLs : 0 < Ls) (hks : 0 < ks) (hhs : 0 < hs)
    (hss : 0 < ss) :
    hs * deriv (fun x ↦ ss * (1 - cosh (x / ks) / cosh (Ls / (2 * ks)))) x = (-ss) * hs / ks * sinh (x / ks) / cosh (Ls / (2 * ks)) := by
  have hder : HasDerivAt (fun x ↦ ss * (1 - cosh (x / ks) / cosh (Ls / (2 * ks)))) _ x :=
    ((((hasDerivAt_id' _).div_const ks).cosh.div_const (cosh (Ls / (2 * ks)))).const_sub 1).const_mul ss
  rw [hder.deriv]
  ring

end StressRelaxationInAStrainedSilicon
